import Mathlib

/-!
# The bounce in a cubic potential: barrier height, velocity, action and fluctuation polynomial

A particle of mass m tunnels out of the well of the cubic potential V(x) = ½·m·w²·x²·(1−x/a). Here w is the angular frequency of small oscillations in the well, and a is the position beyond the barrier where V returns to zero. In imaginary time tau, the bounce is the path x_b = a/cosh²(w·tau/2). Its action S₀ = 8·m·w·a²/15 is taken as given.

Fluctuations about the bounce are governed by the operator L = −d²/dtau² + V″(x_b)/m. For a constant shift z > −w², put kap = 2√(1+z/w²). It is also taken as given that (L+z)ψ = 0 has the solution ψ = exp(kap·w·tau/2)·P(u), with u = tanh(w·tau/2) and the fluctuation polynomial P(u) = −15u³ + 15·kap·u² + (9−6·kap²)·u + kap³ − 4·kap. The parameters m, w, a and kap are positive.
-/

open Real

namespace TheBounceInACubicPotential

/-- At x = 2a/3, the position of the barrier top, the cubic potential has the value V_b = 2·m·w²·a²/27. -/
theorem cubic_potential_at_barrier_top (m w a : ℝ) (hm : 0 < m) (hw : 0 < w) (ha : 0 < a) :
    m * w ^ 2 * (2 * a / 3) ^ 2 * (1 - 2 * a / 3 / a) / 2 = 2 * m * w ^ 2 * a ^ 2 / 27 := by
  field_simp
  ring

/-- The derivative of the bounce a/cosh²(w·tau/2) with respect to imaginary time tau is −a·w·tanh(w·tau/2)/cosh²(w·tau/2). -/
theorem bounce_velocity (tau w a : ℝ) (hw : 0 < w) (ha : 0 < a) :
    deriv (fun tau ↦ a / (cosh (w * tau / 2)) ^ 2) tau = (-a) * w * tanh (w * tau / 2) / (cosh (w * tau / 2)) ^ 2 := by
  have hder : HasDerivAt (fun tau ↦ a / (cosh (w * tau / 2)) ^ 2) _ tau :=
    (hasDerivAt_const _ a).fun_div ((((hasDerivAt_id' _).const_mul w).div_const 2).cosh.fun_pow 2) (by positivity)
  rw [hder.deriv]
  simp only [Real.sinh_eq, Real.cosh_eq, Real.tanh_eq_sinh_div_cosh]
  field_simp
  ring

/-- The expression 8·m·w·a²/15 for the bounce action equals (36/5)·V_b/w, where V_b = 2·m·w²·a²/27 is the barrier height. -/
theorem bounce_action_in_terms_of_barrier_height (m w a : ℝ) (hm : 0 < m) (hw : 0 < w) (ha : 0 < a) :
    8 * m * w * a ^ 2 / 15 = 36 / 5 * (2 * m * w ^ 2 * a ^ 2 / 27) / w := by
  field_simp
  ring

/-- At u = 1, the end corresponding to tau → +∞, the polynomial P factorises as (kap − 1)(kap − 2)(kap − 3). -/
theorem fluctuation_polynomial_at_plus_one (kap : ℝ) (hkap : 0 < kap) :
    (-15) * 1 ^ 3 + 15 * kap * 1 ^ 2 + (9 - 6 * kap ^ 2) * 1 + kap ^ 3 - 4 * kap = (kap - 1) * (kap - 2) * (kap - 3) := by
  ring

/-- At u = −1, the end corresponding to tau → −∞, the polynomial P factorises as (kap + 1)(kap + 2)(kap + 3). -/
theorem fluctuation_polynomial_at_minus_one (kap : ℝ) (hkap : 0 < kap) :
    (-15) * (-1) ^ 3 + 15 * kap * (-1) ^ 2 + (9 - 6 * kap ^ 2) * (-1) + kap ^ 3 - 4 * kap = (kap + 1) * (kap + 2) * (kap + 3) := by
  ring

end TheBounceInACubicPotential
